import Mathlib

/-!
# Damped Jacobi smoothing on stretched meshes

Poisson's equation with uniform permittivity is discretised by the five-point scheme on an unbounded grid of equal cells with sides h_x ≤ h_y. The symbol s is the squared spacing ratio (h_x/h_y)².

A sweep of point Jacobi with damping weight ω multiplies a wave-shaped error by 1 − ωλ, where λ depends on the wave. The smoother has to reduce the high-frequency waves, those left to it by the next coarser grid. Their λ has the smallest value a and the largest value b = 2. Doubling the spacing in both directions (standard coarsening) gives a = s/(1 + s); doubling it along x alone (semicoarsening) gives a = 1/(1 + s).

Taken as premises are the best weight, 2/(b + a), and the smoothing factor it gives, (b − a)/(b + a), which is the largest |1 − ωλ| among the high-frequency waves.
-/

open Real

namespace DampedJacobiSmoothingOnStretchedMeshes

/-- For standard coarsening, with a = s/(1 + s) and b = 2, the smoothing factor (b − a)/(b + a) equals (2 + s)/(2 + 3s). -/
theorem smoothing_factor_standard_coarsening (s : ℝ) (hs : 0 < s) :
    (2 - s / (1 + s)) / (2 + s / (1 + s)) = (2 + s) / (2 + 3 * s) := by
  field_simp
  ring

/-- For standard coarsening, with a = s/(1 + s) and b = 2, the best weight 2/(b + a) equals 2(1 + s)/(2 + 3s). -/
theorem best_weight_standard_coarsening (s : ℝ) (hs : 0 < s) :
    2 / (2 + s / (1 + s)) = 2 * (1 + s) / (2 + 3 * s) := by
  field_simp
  ring

/-- For semicoarsening along x, with a = 1/(1 + s) and b = 2, the smoothing factor (b − a)/(b + a) equals (1 + 2s)/(3 + 2s). -/
theorem smoothing_factor_semicoarsening (s : ℝ) (hs : 0 < s) :
    (2 - 1 / (1 + s)) / (2 + 1 / (1 + s)) = (1 + 2 * s) / (3 + 2 * s) := by
  field_simp
  ring

/-- For semicoarsening along x, with a = 1/(1 + s) and b = 2, the best weight 2/(b + a) equals 2(1 + s)/(3 + 2s). -/
theorem best_weight_semicoarsening (s : ℝ) (hs : 0 < s) :
    2 / (2 + 1 / (1 + s)) = 2 * (1 + s) / (3 + 2 * s) := by
  field_simp
  ring

end DampedJacobiSmoothingOnStretchedMeshes
